import Mathlib

/-!
# Optimal static damping of an SCF iteration and its sensitivity to the extreme modes

The self-consistent field (SCF) iteration for a Pariser–Parr–Pople polyene is damped by mixing in a fraction a > 0 of the new density: x ↦ (1 − a)x + a f(x). Near the solution, each step multiplies a mode by λ = 1 − a(1 − L), where L is its real eigenvalue of the Jacobian of f. The extreme eigenvalues satisfy L_min ≤ L_max < 1. In the theorems, s1 = 1 − L_max and s2 = 1 − L_min, both positive. The linearised iteration converges from every start for a below the critical fraction a_c = 2/s2. Its convergence rate, the largest |λ|, is max(1 − a·s1, a·s2 − 1). This is smallest at the optimal fraction a* = 2/(s1 + s2), where it equals ρ* = (κ − 1)/(κ + 1), with κ = s2/s1.
-/

open Real

namespace OptimalStaticDampingOfAnScf

/-- At the mixing fraction a* = 2/(s1 + s2), the multiplier 1 − a*·s1 of the mode with eigenvalue L_max equals (κ − 1)/(κ + 1), where κ = s2/s1. -/
theorem highest_mode_multiplier_at_optimal_mixing (s1 s2 : ℝ) (hs1 : 0 < s1) (hs2 : 0 < s2) :
    1 - 2 * s1 / (s1 + s2) = (s2 / s1 - 1) / (s2 / s1 + 1) := by
  field_simp
  ring

/-- At the mixing fraction a* = 2/(s1 + s2), the negative of the multiplier of the mode with eigenvalue L_min, a*·s2 − 1, equals (κ − 1)/(κ + 1), where κ = s2/s1. -/
theorem negated_lowest_mode_multiplier_at_optimal_mixing (s1 s2 : ℝ) (hs1 : 0 < s1) (hs2 : 0 < s2) :
    2 * s2 / (s1 + s2) - 1 = (s2 / s1 - 1) / (s2 / s1 + 1) := by
  field_simp
  ring

/-- The derivative of the critical mixing fraction a_c = 2/s2 with respect to s2 is −a_c²/2. -/
theorem deriv_critical_mixing_wrt_s2 (s2 : ℝ) (hs2 : 0 < s2) :
    deriv (fun s2 ↦ 2 / s2) s2 = (-(2 / s2) ^ 2) / 2 := by
  have hder : HasDerivAt (fun s2 ↦ 2 / s2) _ s2 :=
    (hasDerivAt_const _ 2).fun_div (hasDerivAt_id' _) (by positivity)
  rw [hder.deriv]
  ring

/-- At fixed s2, the derivative of the optimal mixing fraction a* = 2/(s1 + s2) with respect to s1 is −(a*)²/2. -/
theorem deriv_optimal_mixing_wrt_s1 (s1 s2 : ℝ) (hs1 : 0 < s1) (hs2 : 0 < s2) :
    deriv (fun s1 ↦ 2 / (s1 + s2)) s1 = (-(2 / (s1 + s2)) ^ 2) / 2 := by
  have hder : HasDerivAt (fun s1 ↦ 2 / (s1 + s2)) _ s1 :=
    (hasDerivAt_const _ 2).fun_div ((hasDerivAt_id' _).add_const s2) (by positivity)
  rw [hder.deriv]
  field_simp
  ring

/-- At fixed s2, the derivative of the optimal convergence rate ρ* with respect to s1 is −(a*)²·s2/2. -/
theorem deriv_optimal_rate_wrt_s1 (s1 s2 : ℝ) (hs1 : 0 < s1) (hs2 : 0 < s2) :
    deriv (fun s1 ↦ (s2 / s1 - 1) / (s2 / s1 + 1)) s1 = (-(2 / (s1 + s2)) ^ 2) * s2 / 2 := by
  have hder : HasDerivAt (fun s1 ↦ (s2 / s1 - 1) / (s2 / s1 + 1)) _ s1 :=
    (((hasDerivAt_const _ s2).fun_div (hasDerivAt_id' _) (by positivity)).sub_const 1).fun_div (((hasDerivAt_const _ s2).fun_div (hasDerivAt_id' _) (by positivity)).add_const 1) (by positivity)
  rw [hder.deriv]
  field_simp
  ring

/-- At fixed s1, the derivative of the optimal convergence rate ρ* with respect to s2 is (a*)²·s1/2. -/
theorem deriv_optimal_rate_wrt_s2 (s1 s2 : ℝ) (hs1 : 0 < s1) (hs2 : 0 < s2) :
    deriv (fun s2 ↦ (s2 / s1 - 1) / (s2 / s1 + 1)) s2 = (2 / (s1 + s2)) ^ 2 * s1 / 2 := by
  have hder : HasDerivAt (fun s2 ↦ (s2 / s1 - 1) / (s2 / s1 + 1)) _ s2 :=
    (((hasDerivAt_id' _).div_const s1).sub_const 1).fun_div (((hasDerivAt_id' _).div_const s1).add_const 1) (by positivity)
  rw [hder.deriv]
  field_simp
  ring

end OptimalStaticDampingOfAnScf
